import Mathlib

/-!
# Mean free path, viscosity and Knudsen number of a hard-sphere gas

A dilute ideal gas consists of a single species of molecules with mass M1, which collide as hard spheres of diameter D1. Their velocities are Maxwellian in the frame moving with the gas. Q1 is the thermal energy kT, the Boltzmann constant times the temperature, and P1 is the pressure. The mean free path between collisions is mfps = Q1/(√2 π D1² P1), the mass density is rhos = M1 P1/Q1, and the mean thermal speed is vbs = √(8 Q1/(π M1)). The shear viscosity is taken as etas = rhos · vbs · mfps/2; the factor 1/2 is a premise of the model. L1 is the length chosen for the flow, and the Knudsen number is mfps/L1.
-/

open Real

namespace MeanFreePathViscosityAndKnudsen

/-- The viscosity of the gas equals the molecular mass times the mean thermal speed, divided by 2√2 π times the squared molecular diameter. The pressure cancels between the mass density and the mean free path. -/
theorem viscosity_eq_mass_mul_mean_speed_div_diameter_sq (M1 Q1 D1 P1 mfps rhos vbs etas : ℝ) (hM1 : 0 < M1) (hQ1 : 0 < Q1) (hD1 : 0 < D1)
    (hP1 : 0 < P1) (emfps : mfps = Q1 / (√2 * π * D1 ^ 2 * P1)) (erhos : rhos = M1 * P1 / Q1)
    (evbs : vbs = √(8 * Q1 / (π * M1))) (eetas : etas = rhos * vbs * mfps / 2) :
    etas = M1 * vbs / (2 * √2 * π * D1 ^ 2) := by
  subst eetas evbs erhos emfps
  field_simp

/-- Tripling the pressure and reducing the length to one third, at the same temperature and molecular diameter, leaves the Knudsen number unchanged. -/
theorem knudsen_number_same_at_triple_pressure_and_third_length (Q1 D1 P1 L1 mfps : ℝ) (hQ1 : 0 < Q1) (hD1 : 0 < D1) (hP1 : 0 < P1) (hL1 : 0 < L1)
    (emfps : mfps = Q1 / (√2 * π * D1 ^ 2 * P1)) :
    Q1 / (√2 * π * D1 ^ 2 * (3 * P1)) / (L1 / 3) = mfps / L1 := by
  subst emfps
  ring

end MeanFreePathViscosityAndKnudsen
